import Mathlib

/-!
# Temperature error of a calculated gas–solid boundary: Gibbs energy identities

Pure solids and gases react at fixed gas activities, so the reaction quotient Q is constant. At temperature T the reaction Gibbs energy is g = ΔG° + RT ln Q. It vanishes at the true boundary temperature U, where the standard reaction enthalpy is Hz and hence ΔS° − R ln Q = Hz/U. A calculated boundary is a zero of g + e, where e is the error in ΔG° (used minus true value).

Three models appear. In the first, ΔG° = a + bT + kT ln T + mT², with constant coefficients a, b, k, m. In the second, the reaction heat capacity is a constant Cz, and d = T − U. In the third, the enthalpy is constant and e = he − T·se, with constant enthalpy error he and entropy error se. All variables in the theorems are assumed positive.
-/

open Real

namespace TemperatureErrorOfACalculatedGas

/-- For ΔG° = a + bT + kT ln T + mT², the standard reaction enthalpy ΔG° − T·dΔG°/dT equals a − kT − mT². -/
theorem enthalpy_of_model_gibbs_energy (T a b k m : ℝ) (hT : 0 < T) (ha : 0 < a) (hb : 0 < b) (hk : 0 < k) (hm : 0 < m) :
    a + b * T + k * T * log T + m * T ^ 2 - T * deriv (fun T ↦ a + b * T + k * T * log T + m * T ^ 2) T = a - k * T - m * T ^ 2 := by
  have hder : HasDerivAt (fun T ↦ a + b * T + k * T * log T + m * T ^ 2) _ T :=
    ((((hasDerivAt_id' _).const_mul b).const_add a).fun_add (((hasDerivAt_id' _).const_mul k).fun_mul ((hasDerivAt_id' _).log (by positivity)))).fun_add (((hasDerivAt_id' _).fun_pow 2).const_mul m)
  rw [hder.deriv]
  field_simp
  ring

/-- For ΔG° = a + bT + kT ln T + mT², the derivative of ΔG°/T with respect to T is −ΔH°/T², where ΔH° = a − kT − mT². -/
theorem gibbs_helmholtz_for_model_gibbs_energy (T a b k m : ℝ) (hT : 0 < T) (ha : 0 < a) (hb : 0 < b) (hk : 0 < k) (hm : 0 < m) :
    deriv (fun T ↦ (a + b * T + k * T * log T + m * T ^ 2) / T) T = (-(a - k * T - m * T ^ 2)) / T ^ 2 := by
  have hder : HasDerivAt (fun T ↦ (a + b * T + k * T * log T + m * T ^ 2) / T) _ T :=
    (((((hasDerivAt_id' _).const_mul b).const_add a).fun_add (((hasDerivAt_id' _).const_mul k).fun_mul ((hasDerivAt_id' _).log (by positivity)))).fun_add (((hasDerivAt_id' _).fun_pow 2).const_mul m)).fun_div (hasDerivAt_id' _) (by positivity)
  rw [hder.deriv]
  field_simp
  ring

/-- At constant reaction heat capacity Cz, the reaction Gibbs energy at T = U + d, written as ΔH° − T(ΔS° − R ln Q), equals the linear term −Hz·d/U plus the heat capacity term Cz·(d − (U + d) ln(1 + d/U)). -/
theorem gibbs_energy_above_boundary_at_constant_heat_capacity (U d Hz Cz : ℝ) (hU : 0 < U) (hd : 0 < d) (hHz : 0 < Hz) (hCz : 0 < Cz) :
    Hz + Cz * d - (U + d) * (Hz / U + Cz * log (1 + d / U)) = (-Hz) * d / U + Cz * (d - (U + d) * log (1 + d / U)) := by
  field_simp
  ring

/-- At constant reaction enthalpy Hz, with constant errors he and se, the temperature T = U + U(he − U·se)/(Hz + U·se) satisfies T·(Hz/U + se) = Hz + he, which is the condition g + e = 0 for the calculated boundary. -/
theorem displaced_boundary_solves_condition_at_constant_enthalpy (U Hz he se : ℝ) (hU : 0 < U) (hHz : 0 < Hz) (hhe : 0 < he) (hse : 0 < se) :
    (U + U * (he - U * se) / (Hz + U * se)) * (Hz / U + se) = Hz + he := by
  field_simp
  ring

end TemperatureErrorOfACalculatedGas
